import Mathlib

/-!
# Promotion energies versus orbital energies for competing d and s subshells

An atom has a closed core, one d and one s subshell, with the same radial functions in all configurations. Omitting the constant core energy, the configuration-average energy with p d-electrons and q s-electrons is taken as

p·Id + q·Is + (p(p−1)/2)·Udd + pq·Uds + (q(q−1)/2)·Uss.

Id and Is are one-electron energies including interaction with the core. Udd, Uds and Uss are the mean interaction energies of a d–d, d–s and s–s pair. Ea, Eb and Ec are the average energies of dⁿs², dⁿ⁺¹s and dⁿ⁺². The d and s orbital energies are ed and es in dⁿs², and edp and esp in dⁿ⁺¹s; their formulas enter as hypotheses. f0, f2 and f4 are the Slater integrals F⁰(dd), F²(dd) and F⁴(dd). These integrals, the pair energies, n, Id and Is are assumed positive, though no proof uses this.
-/

open Real

namespace PromotionEnergiesVersusOrbitalEnergiesFor

/-- The given repulsion energies of the five terms of d², averaged with the weights (2L+1)(2S+1) = 1, 9, 5, 21 and 9, equal F⁰ − (2/63)(F² + F⁴), the expression for the mean d–d pair energy. -/
theorem weighted_mean_of_d2_term_energies (f0 f2 f4 : ℝ) (hf0 : 0 < f0) (hf2 : 0 < f2) (hf4 : 0 < f4) :
    (f0 + 14 * f2 / 49 + 126 * f4 / 441 + 9 * (f0 + 7 * f2 / 49 - 84 * f4 / 441) + 5 * (f0 - 3 * f2 / 49 + 36 * f4 / 441) + 21 * (f0 - 8 * f2 / 49 - 9 * f4 / 441) + 9 * (f0 + 4 * f2 / 49 + f4 / 441)) / 45 = f0 - 2 / 63 * (f2 + f4) := by
  ring

/-- The energy of dⁿs² minus that of the ion dⁿ⁻¹s² equals the d orbital energy ed = Id + (n−1)·Udd + 2·Uds. -/
theorem d_orbital_energy_before_promotion (Id Is Udd Uds Uss n Ea ed : ℝ) (hId : 0 < Id) (hIs : 0 < Is) (hUdd : 0 < Udd)
    (hUds : 0 < Uds) (hUss : 0 < Uss) (hn : 0 < n)
    (eEa : Ea = n * Id + 2 * Is + n * (n - 1) / 2 * Udd + n * 2 * Uds + 2 * (2 - 1) / 2 * Uss)
    (eed : ed = Id + (n - 1) * Udd + 2 * Uds) :
    Ea - ((n - 1) * Id + 2 * Is + (n - 1) * (n - 1 - 1) / 2 * Udd + (n - 1) * 2 * Uds + 2 * (2 - 1) / 2 * Uss) = ed := by
  subst eed eEa
  ring

/-- The energy of dⁿs² minus that of the ion dⁿs equals the s orbital energy es = Is + n·Uds + Uss. -/
theorem s_orbital_energy_before_promotion (Id Is Udd Uds Uss n Ea es : ℝ) (hId : 0 < Id) (hIs : 0 < Is) (hUdd : 0 < Udd)
    (hUds : 0 < Uds) (hUss : 0 < Uss) (hn : 0 < n)
    (eEa : Ea = n * Id + 2 * Is + n * (n - 1) / 2 * Udd + n * 2 * Uds + 2 * (2 - 1) / 2 * Uss)
    (ees : es = Is + n * Uds + Uss) :
    Ea - (n * Id + 1 * Is + n * (n - 1) / 2 * Udd + n * 1 * Uds + 1 * (1 - 1) / 2 * Uss) = es := by
  subst ees eEa
  ring

/-- The energy of the first promotion, dⁿs² → dⁿ⁺¹s, is Id − Is + n·Udd − (n−1)·Uds − Uss. -/
theorem first_promotion_energy (Id Is Udd Uds Uss n Ea Eb : ℝ) (hId : 0 < Id) (hIs : 0 < Is) (hUdd : 0 < Udd)
    (hUds : 0 < Uds) (hUss : 0 < Uss) (hn : 0 < n)
    (eEa : Ea = n * Id + 2 * Is + n * (n - 1) / 2 * Udd + n * 2 * Uds + 2 * (2 - 1) / 2 * Uss)
    (eEb : Eb = (n + 1) * Id + 1 * Is + (n + 1) * (n + 1 - 1) / 2 * Udd + (n + 1) * 1 * Uds + 1 * (1 - 1) / 2 * Uss) :
    Eb - Ea = Id - Is + n * Udd - (n - 1) * Uds - Uss := by
  subst eEb eEa
  ring

/-- The energy of the promotion dⁿs² → dⁿ⁺¹s equals the d minus the s orbital energy, both taken in dⁿs², plus the repulsion excess Udd − Uds. -/
theorem first_promotion_from_initial_orbital_energies (Id Is Udd Uds Uss n Ea Eb ed es : ℝ) (hId : 0 < Id) (hIs : 0 < Is) (hUdd : 0 < Udd)
    (hUds : 0 < Uds) (hUss : 0 < Uss) (hn : 0 < n)
    (eEa : Ea = n * Id + 2 * Is + n * (n - 1) / 2 * Udd + n * 2 * Uds + 2 * (2 - 1) / 2 * Uss)
    (eEb : Eb = (n + 1) * Id + 1 * Is + (n + 1) * (n + 1 - 1) / 2 * Udd + (n + 1) * 1 * Uds + 1 * (1 - 1) / 2 * Uss)
    (eed : ed = Id + (n - 1) * Udd + 2 * Uds) (ees : es = Is + n * Uds + Uss) :
    Eb - Ea = ed - es + Udd - Uds := by
  subst ees eed eEb eEa
  ring

/-- The energy of dⁿ⁺¹s minus that of the ion dⁿs equals the d orbital energy edp = Id + n·Udd + Uds. -/
theorem d_orbital_energy_after_promotion (Id Is Udd Uds Uss n Eb edp : ℝ) (hId : 0 < Id) (hIs : 0 < Is) (hUdd : 0 < Udd)
    (hUds : 0 < Uds) (hUss : 0 < Uss) (hn : 0 < n)
    (eEb : Eb = (n + 1) * Id + 1 * Is + (n + 1) * (n + 1 - 1) / 2 * Udd + (n + 1) * 1 * Uds + 1 * (1 - 1) / 2 * Uss)
    (eedp : edp = Id + n * Udd + Uds) :
    Eb - (n * Id + 1 * Is + n * (n - 1) / 2 * Udd + n * 1 * Uds + 1 * (1 - 1) / 2 * Uss) = edp := by
  subst eedp eEb
  ring

/-- The energy of dⁿ⁺¹s minus that of the ion dⁿ⁺¹ equals the s orbital energy esp = Is + (n+1)·Uds. -/
theorem s_orbital_energy_after_promotion (Id Is Udd Uds Uss n Eb esp : ℝ) (hId : 0 < Id) (hIs : 0 < Is) (hUdd : 0 < Udd)
    (hUds : 0 < Uds) (hUss : 0 < Uss) (hn : 0 < n)
    (eEb : Eb = (n + 1) * Id + 1 * Is + (n + 1) * (n + 1 - 1) / 2 * Udd + (n + 1) * 1 * Uds + 1 * (1 - 1) / 2 * Uss)
    (eesp : esp = Is + (n + 1) * Uds) :
    Eb - ((n + 1) * Id + 0 * Is + (n + 1) * (n + 1 - 1) / 2 * Udd + (n + 1) * 0 * Uds + 0 * (0 - 1) / 2 * Uss) = esp := by
  subst eesp eEb
  ring

/-- The energy of the promotion dⁿs² → dⁿ⁺¹s equals the d orbital energy of the final configuration minus the s orbital energy of the initial one. -/
theorem first_promotion_eq_final_d_minus_initial_s (Id Is Udd Uds Uss n Ea Eb edp es : ℝ) (hId : 0 < Id) (hIs : 0 < Is) (hUdd : 0 < Udd)
    (hUds : 0 < Uds) (hUss : 0 < Uss) (hn : 0 < n)
    (eEa : Ea = n * Id + 2 * Is + n * (n - 1) / 2 * Udd + n * 2 * Uds + 2 * (2 - 1) / 2 * Uss)
    (eEb : Eb = (n + 1) * Id + 1 * Is + (n + 1) * (n + 1 - 1) / 2 * Udd + (n + 1) * 1 * Uds + 1 * (1 - 1) / 2 * Uss)
    (eedp : edp = Id + n * Udd + Uds) (ees : es = Is + n * Uds + Uss) :
    Eb - Ea = edp - es := by
  subst ees eedp eEb eEa
  ring

/-- The energy of the promotion dⁿs² → dⁿ⁺¹s equals the d minus the s orbital energy, both taken in dⁿ⁺¹s, plus Uds − Uss. -/
theorem first_promotion_from_final_orbital_energies (Id Is Udd Uds Uss n Ea Eb edp esp : ℝ) (hId : 0 < Id) (hIs : 0 < Is) (hUdd : 0 < Udd)
    (hUds : 0 < Uds) (hUss : 0 < Uss) (hn : 0 < n)
    (eEa : Ea = n * Id + 2 * Is + n * (n - 1) / 2 * Udd + n * 2 * Uds + 2 * (2 - 1) / 2 * Uss)
    (eEb : Eb = (n + 1) * Id + 1 * Is + (n + 1) * (n + 1 - 1) / 2 * Udd + (n + 1) * 1 * Uds + 1 * (1 - 1) / 2 * Uss)
    (eedp : edp = Id + n * Udd + Uds) (eesp : esp = Is + (n + 1) * Uds) :
    Eb - Ea = edp - esp + Uds - Uss := by
  subst eesp eedp eEb eEa
  ring

/-- The energy of the second promotion, dⁿ⁺¹s → dⁿ⁺², is Id − Is + (n+1)(Udd − Uds). -/
theorem second_promotion_energy (Id Is Udd Uds Uss n Eb Ec : ℝ) (hId : 0 < Id) (hIs : 0 < Is) (hUdd : 0 < Udd)
    (hUds : 0 < Uds) (hUss : 0 < Uss) (hn : 0 < n)
    (eEb : Eb = (n + 1) * Id + 1 * Is + (n + 1) * (n + 1 - 1) / 2 * Udd + (n + 1) * 1 * Uds + 1 * (1 - 1) / 2 * Uss)
    (eEc : Ec = (n + 2) * Id + 0 * Is + (n + 2) * (n + 2 - 1) / 2 * Udd + (n + 2) * 0 * Uds + 0 * (0 - 1) / 2 * Uss) :
    Ec - Eb = Id - Is + (n + 1) * (Udd - Uds) := by
  subst eEc eEb
  ring

/-- The second promotion energy minus the first, Ec − 2·Eb + Ea, equals the combination of pair energies Udd − 2·Uds + Uss. -/
theorem second_minus_first_promotion_energy (Id Is Udd Uds Uss n Ea Eb Ec : ℝ) (hId : 0 < Id) (hIs : 0 < Is) (hUdd : 0 < Udd)
    (hUds : 0 < Uds) (hUss : 0 < Uss) (hn : 0 < n)
    (eEa : Ea = n * Id + 2 * Is + n * (n - 1) / 2 * Udd + n * 2 * Uds + 2 * (2 - 1) / 2 * Uss)
    (eEb : Eb = (n + 1) * Id + 1 * Is + (n + 1) * (n + 1 - 1) / 2 * Udd + (n + 1) * 1 * Uds + 1 * (1 - 1) / 2 * Uss)
    (eEc : Ec = (n + 2) * Id + 0 * Is + (n + 2) * (n + 2 - 1) / 2 * Udd + (n + 2) * 0 * Uds + 0 * (0 - 1) / 2 * Uss) :
    Ec - 2 * Eb + Ea = Udd - 2 * Uds + Uss := by
  subst eEc eEb eEa
  ring

end PromotionEnergiesVersusOrbitalEnergiesFor
